import Mathlib

/-!
# Cl anions on n-type silicon: donor sheets and the square-root ceiling

Adsorbed Cl atoms on n-type silicon take electrons from donors of density N_D. The donors of each slab of thickness d are gathered into a sheet at its middle, with σ = N_D·d donors per area. Charge is laterally uniform, the structure is neutral, and there is no field outside it.

f1 and f2 are the ionised fractions of the first and second sheets from the surface. dl is Δ/(qv), where Δ is the energy gained at flat bands by moving one electron from a neutral donor to an adsorbate, v = qN_D·d²/(2ε), q is the elementary charge and ε the permittivity. Energies per area are in units of σqv, anion densities in units of σ.

s is √(V/v), with V the band bending; it equals the ceiling √(2εN_D·V/q) in units of σ. M is the number of fully ionised sheets, the next being partly ionised.
-/

open Real

namespace ClAnionsOnNTypeSilicon

/-- The derivative of the two-sheet energy (transfer plus field energy) with respect to the ionised fraction f1 of the first sheet is f1 + f2 − dl. -/
theorem deriv_energy_first_sheet_fraction (f1 f2 dl : ℝ) (hf1 : 0 < f1) (hf2 : 0 < f2) (hdl : 0 < dl) :
    deriv (fun f1 ↦ (-dl) * (f1 + f2) + (f1 + f2) ^ 2 / 2 + f2 ^ 2) f1 = f1 + f2 - dl := by
  have hder : HasDerivAt (fun f1 ↦ (-dl) * (f1 + f2) + (f1 + f2) ^ 2 / 2 + f2 ^ 2) _ f1 :=
    ((((hasDerivAt_id' _).add_const f2).const_mul (-dl)).fun_add ((((hasDerivAt_id' _).add_const f2).fun_pow 2).div_const 2)).add_const (f2 ^ 2)
  rw [hder.deriv]
  ring

/-- The derivative of the same energy with respect to the ionised fraction f2 of the second sheet is f1 + 3·f2 − dl. -/
theorem deriv_energy_second_sheet_fraction (f1 f2 dl : ℝ) (hf1 : 0 < f1) (hf2 : 0 < f2) (hdl : 0 < dl) :
    deriv (fun f2 ↦ (-dl) * (f1 + f2) + (f1 + f2) ^ 2 / 2 + f2 ^ 2) f2 = f1 + 3 * f2 - dl := by
  have hder : HasDerivAt (fun f2 ↦ (-dl) * (f1 + f2) + (f1 + f2) ^ 2 / 2 + f2 ^ 2) _ f2 :=
    ((((hasDerivAt_id' _).const_add f1).const_mul (-dl)).fun_add ((((hasDerivAt_id' _).const_add f1).fun_pow 2).div_const 2)).fun_add ((hasDerivAt_id' _).fun_pow 2)
  rw [hder.deriv]
  ring

/-- With the first sheet fully ionised and the second partly ionised, the anion density is (s² + 2)/3. The ceiling s minus this density equals (s − 1)(2 − s)/3. -/
theorem ceiling_sub_anion_density_second_sheet (s : ℝ) (hs : 0 < s) :
    s - (s ^ 2 + 2) / 3 = (s - 1) * (2 - s) / 3 := by
  ring

/-- With M sheets fully ionised and the next one partly ionised, the anion density is M + (s² − M²)/(2M + 1). The ceiling s minus this density equals (s − M)(M + 1 − s)/(2M + 1). -/
theorem ceiling_sub_anion_density_many_sheets (s M : ℝ) (hs : 0 < s) (hM : 0 < M) :
    s - (M + (s ^ 2 - M ^ 2) / (2 * M + 1)) = (s - M) * (M + 1 - s) / (2 * M + 1) := by
  field_simp
  ring

end ClAnionsOnNTypeSilicon
